import Mathlib

/-!
# Lieb–Liniger gas: the integral kernel and the strong-coupling energy

Identical bosons of mass m and density n on a ring repel through the contact potential (ħ²c/m)δ(x), with c > 0, written cc. In the thermodynamic limit the ground-state Bethe rapidities are assumed to fill [−Q, Q] with a continuous density, which obeys the Lieb integral equation. In the Bethe phase 2 arctan(u/cc), u is a difference of two rapidities. In the rescaled kernel lam/(lam² + u²), taken without its prefactor 1/π, u is that difference divided by Q, and lam is λ = c/Q.

With γ = c/n, the energy per particle is (ħ²n²/2m)e(γ). At strong coupling, e(γ) is approximated by π²γ²/(3G²)·[1 + 32π²/(15G³)], where G = γ + 2; this form is taken as given. The variable t is 1/γ, and et is this approximation divided by π²/3, expressed in t.
-/

open Real

namespace LiebLinigerGasTheIntegralKernel

/-- For a positive rapidity difference u and c > 0, the derivative of the Bethe phase 2 arctan(u/c) with respect to u is the Lorentzian 2c/(c² + u²). -/
theorem bethe_phase_deriv_eq_lorentzian (u cc : ℝ) (hu : 0 < u) (hcc : 0 < cc) :
    deriv (fun u ↦ 2 * arctan (u / cc)) u = 2 * cc / (cc ^ 2 + u ^ 2) := by
  have hder : HasDerivAt (fun u ↦ 2 * arctan (u / cc)) _ u :=
    ((hasDerivAt_id' _).div_const cc).arctan.const_mul 2
  rw [hder.deriv]
  field_simp

/-- For positive u and λ, the rescaled kernel λ/(λ² + u²) equals 1/λ − u²/λ³ plus the exact remainder u⁴/(λ³(λ² + u²)). -/
theorem lieb_kernel_eq_two_terms_add_remainder (u lam : ℝ) (hu : 0 < u) (hlam : 0 < lam) :
    lam / (lam ^ 2 + u ^ 2) = 1 / lam - u ^ 2 / lam ^ 3 + u ^ 4 / (lam ^ 3 * (lam ^ 2 + u ^ 2)) := by
  field_simp
  ring

/-- At γ = 1/t with t > 0 and G = γ + 2, the approximate energy π²γ²/(3G²)·[1 + 32π²/(15G³)] equals (π²/3)·et, where et = [1 + 32π²t³/(15(1 + 2t)³)]/(1 + 2t)². -/
theorem strong_coupling_energy_approx_in_inverse_coupling (t et : ℝ) (ht : 0 < t)
    (eet : et = (1 + 32 * π ^ 2 * t ^ 3 / (15 * (1 + 2 * t) ^ 3)) / (1 + 2 * t) ^ 2) :
    π ^ 2 * (1 / t) ^ 2 / (3 * (1 / t + 2) ^ 2) * (1 + 32 * π ^ 2 / (15 * (1 / t + 2) ^ 3)) = π ^ 2 * et / 3 := by
  subst eet
  field_simp

end LiebLinigerGasTheIntegralKernel
